import Mathlib

/-!
# An electron in the potential of a uniformly charged spherical nucleus

The nucleus is a static, uniformly charged sphere of charge Zs and radius Rs, in Hartree atomic units. An electron at distance r from the centre has potential energy V, vanishing at infinity. Poisson's equation gives V = −(Zs/(2Rs))(3 − r²/Rs²) inside and V = −Zs/r outside. Ds = −V(0) is the well depth, cs is the speed of light, and Ws is the electron's energy measured from its rest energy cs². Near the centre, the regular s-state radial function (in the Dirac case, the large component of s₁/₂), multiplied by r, is proportional to r(1 − k²r²/6 + …). The Dirac equation gives k² = (Ws + Ds)(Ws + Ds + 2cs²)/cs², and the Schrödinger equation gives k² = 2(Ws + Ds). The theorems take these expressions as given and assume that all their variables, including Ws, are positive.
-/

open Real

namespace AnElectronInThePotentialOf

/-- For the outer potential −Zs/r, the product of r² and the radial derivative equals the nuclear charge Zs at every r > 0. -/
theorem r_sq_mul_outer_slope_eq_charge (r Zs : ℝ) (hr : 0 < r) (hZs : 0 < Zs) :
    r ^ 2 * deriv (fun r ↦ (-Zs) / r) r = Zs := by
  have hder : HasDerivAt (fun r ↦ (-Zs) / r) _ r :=
    (hasDerivAt_const _ (-Zs)).fun_div (hasDerivAt_id' _) (by positivity)
  rw [hder.deriv]
  field_simp
  ring

/-- At the surface r = Rs, the inner expression for the potential takes the same value as the outer one, −Zs/Rs. -/
theorem inner_potential_eq_outer_at_surface (Rs Zs : ℝ) (hRs : 0 < Rs) (hZs : 0 < Zs) :
    (-Zs) / (2 * Rs) * (3 - Rs ^ 2 / Rs ^ 2) = (-Zs) / Rs := by
  field_simp
  ring

/-- The radial derivative of the outer potential −Zs/r at the surface r = Rs is Zs/Rs². -/
theorem outer_slope_at_surface (Rs Zs : ℝ) (hRs : 0 < Rs) (hZs : 0 < Zs) :
    deriv (fun r ↦ (-Zs) / r) Rs = Zs / Rs ^ 2 := by
  have hder : HasDerivAt (fun r ↦ (-Zs) / r) _ Rs :=
    (hasDerivAt_const _ (-Zs)).fun_div (hasDerivAt_id' _) (by positivity)
  rw [hder.deriv]
  ring

/-- For positive energy Ws and well depth Ds, the Dirac expression for k² divided by the Schrödinger expression equals 1 + (Ws + Ds)/(2cs²). -/
theorem dirac_to_schroedinger_k_sq_ratio (Ws Ds cs : ℝ) (hWs : 0 < Ws) (hDs : 0 < Ds) (hcs : 0 < cs) :
    (Ws + Ds) * (Ws + Ds + 2 * cs ^ 2) / cs ^ 2 / (2 * (Ws + Ds)) = 1 + (Ws + Ds) / (2 * cs ^ 2) := by
  field_simp
  ring

end AnElectronInThePotentialOf
